import Mathlib

/-!
# Hydrogen balance in silicon growth from silanes

A silicon crystal grows from a silane SiₙH₂ₙ₊₂. Each surface silicon atom binds at most one hydrogen atom, and surface hydrogen leaves only by first-order desorption of H₂. The fraction of surface silicon atoms that carry hydrogen is th.

In the first theorem, all hydrogen of a reacted molecule goes to the surface. Reaction needs two free sites, distributed at random, so its rate is proportional to (1 − th)². The ratio of the hydrogen supply to a bare surface to the hydrogen loss at full coverage is lam.

In the second theorem, n is the number of silicon atoms in the precursor molecule. A fraction fr of the reacted molecules each returns one SiH₄ molecule to the gas, and all other atoms stay on the surface. On average, a reacted molecule then deposits n − fr silicon atoms and 2n + 2 − 4fr hydrogen atoms.
-/

open Real

namespace HydrogenBalanceInSiliconGrowthFrom

/-- For positive lam, the hydrogen coverage th = 1 − 2/(1 + √(1 + 4 lam)) satisfies the steady hydrogen balance lam (1 − th)² = th. -/
theorem coverage_satisfies_steady_hydrogen_balance (lam th : ℝ) (hlam : 0 < lam) (eth : th = 1 - 2 / (1 + √(1 + 4 * lam))) :
    lam * (1 - th) ^ 2 = th := by
  subst eth
  grind

/-- The number of silicon atoms deposited per deposited hydrogen atom, (n − fr)/(2n + 2 − 4fr), has the derivative (2n − 2)/(2n + 2 − 4fr)² with respect to the fraction fr of reacted molecules that return SiH₄. -/
theorem deriv_silicon_per_hydrogen_wrt_silane_return_fraction (n fr : ℝ) (hn : 0 < n) (hfr : 0 < fr) (hne : 2 * n + 2 - 4 * fr ≠ 0)
    (hne1 : (2 * n + 2 - 4 * fr) ^ 2 ≠ 0) :
    deriv (fun fr ↦ (n - fr) / (2 * n + 2 - 4 * fr)) fr = (2 * n - 2) / (2 * n + 2 - 4 * fr) ^ 2 := by
  have hder : HasDerivAt (fun fr ↦ (n - fr) / (2 * n + 2 - 4 * fr)) _ fr :=
    ((hasDerivAt_id' _).const_sub n).fun_div (((hasDerivAt_id' _).const_mul 4).const_sub (2 * n + 2)) hne
  rw [hder.deriv]
  ring

end HydrogenBalanceInSiliconGrowthFrom
